import Mathlib

/-!
# Calibration errors in the grain-boundary grooving of a gold film

A gold film of thickness hs on SiO₂ is modelled as cylindrical grains of radius R and fixed volume, topped at equilibrium by spherical caps. The slope tt is the height from groove root to crown divided by R. Taken as given: the ratio of boundary energy to surface energy is ρ = 4tt/(1 + tt²), and the grooves reach the substrate at the opening radius R_c = 6hs/(tt(3 + tt²)).

A relative calibration error el of all radii turns the inferred slope into tt/(1 + el). The factor K = 3(1 + tt²)/(3 + tt²) is the derivative of ln(hs/R_c) with respect to ln tt. A relative calibration error of all heights scales both hs and tt, entering the relative error of R_c with the first-order coefficient 1 − K.
-/

open Real

namespace CalibrationErrorsInTheGrainBoundary

/-- For tt > 0, with the slope replaced by tt/(1 + el), the derivative of ln ρ with respect to the lateral calibration error el at el = 0 is −(1 − tt²)/(1 + tt²). -/
theorem energy_ratio_sensitivity_to_lateral_calibration (tt : ℝ) (htt : 0 < tt) (hne : 1 + tt ^ 2 / (1 + 0) ^ 2 ≠ 0) (hne1 : (1 + 0) ^ 2 ≠ 0) :
    deriv (fun el ↦ log (4 * (tt / (1 + el)) / (1 + tt ^ 2 / (1 + el) ^ 2))) 0 = (-(1 - tt ^ 2)) / (1 + tt ^ 2) := by
  have hder : HasDerivAt (fun el ↦ log (4 * (tt / (1 + el)) / (1 + tt ^ 2 / (1 + el) ^ 2))) _ 0 :=
    ((((hasDerivAt_const _ tt).fun_div ((hasDerivAt_id' _).const_add 1) (by positivity)).const_mul 4).fun_div (((hasDerivAt_const _ (tt ^ 2)).fun_div (((hasDerivAt_id' _).const_add 1).fun_pow 2) (by positivity)).const_add 1) (by positivity)).log (by positivity)
  rw [hder.deriv]
  field_simp
  ring

/-- For tt > 0 and hs > 0, with the slope replaced by tt/(1 + el), the derivative of ln R_c with respect to the lateral calibration error el at el = 0 is K = 3(1 + tt²)/(3 + tt²). -/
theorem opening_radius_sensitivity_to_lateral_calibration (tt hs : ℝ) (htt : 0 < tt) (hhs : 0 < hs)
    (hne : tt / (1 + 0) * (3 + tt ^ 2 / (1 + 0) ^ 2) ≠ 0) (hne1 : (1 + 0) ^ 2 ≠ 0) :
    deriv (fun el ↦ log (6 * hs / (tt / (1 + el) * (3 + tt ^ 2 / (1 + el) ^ 2)))) 0 = 3 * (1 + tt ^ 2) / (3 + tt ^ 2) := by
  have hder : HasDerivAt (fun el ↦ log (6 * hs / (tt / (1 + el) * (3 + tt ^ 2 / (1 + el) ^ 2)))) _ 0 :=
    ((hasDerivAt_const _ (6 * hs)).fun_div (((hasDerivAt_const _ tt).fun_div ((hasDerivAt_id' _).const_add 1) (by positivity)).fun_mul (((hasDerivAt_const _ (tt ^ 2)).fun_div (((hasDerivAt_id' _).const_add 1).fun_pow 2) (by positivity)).const_add 3)) (by positivity)).log (by positivity)
  rw [hder.deriv]
  field_simp
  ring

/-- For tt > 0, the coefficient 1 − K of the height calibration error, with K = 3(1 + tt²)/(3 + tt²), equals −2tt²/(3 + tt²). -/
theorem vertical_calibration_coefficient_simplifies (tt : ℝ) (htt : 0 < tt) :
    1 - 3 * (1 + tt ^ 2) / (3 + tt ^ 2) = (-2) * tt ^ 2 / (3 + tt ^ 2) := by
  field_simp
  ring

end CalibrationErrorsInTheGrainBoundary
